import Mathlib

/-!
# Lattice rotation at a 90° twin wall in a tetragonal ferroelectric

A tetragonal ferroelectric has a rectangular cell with edges a, a and c, where c > a > 0, and its polar axis lies along c. Two homogeneous, unstrained domains with their c edges along different pseudo-cubic directions meet coherently on a {101} plane, a wall of zero thickness. For this, the lattice of one domain must be turned relative to the other by the angle δ = 2 arctan(c/a) − π/2, in radians. The polar axes miss a right angle by the same δ.

In the theorems, r and t each stand for a value of the axial ratio c/a. They may be any positive numbers. The expression 2 arctan r − π/2 is δ as a function of r, and 2/(1 + t²) is the derivative of δ with respect to the axial ratio, taken at t.
-/

open Real

namespace LatticeRotationAtATwinWall

/-- The derivative of the rotation angle δ = 2 arctan r − π/2 with respect to the axial ratio r is 2/(1 + r²). -/
theorem deriv_twin_rotation_angle (r : ℝ) (hr : 0 < r) :
    deriv (fun r ↦ 2 * arctan r - π / 2) r = 2 / (1 + r ^ 2) := by
  have hder : HasDerivAt (fun r ↦ 2 * arctan r - π / 2) _ r :=
    ((hasDerivAt_id' _).arctan.const_mul 2).sub_const (π / 2)
  rw [hder.deriv]
  ring

/-- At axial ratio t, the derivative 2/(1 + t²) of the rotation angle minus the linear function 2 − t equals t(t − 1)²/(1 + t²). -/
theorem rotation_derivative_minus_linear_function (t : ℝ) (ht : 0 < t) :
    2 / (1 + t ^ 2) - (2 - t) = t * (t - 1) ^ 2 / (1 + t ^ 2) := by
  field_simp
  ring

end LatticeRotationAtATwinWall
